import Mathlib

/-!
# Sensitivities of the parameters inferred from a spin-torque diode line

A magnetic tunnel junction carries an alternating current of amplitude ii. Its rectified voltage shows a resonance at frequency f₀ with half width w. The free layer is a macrospin with gyromagnetic ratio γ and damping α, in an in-plane field b and a field −B_M m_z along the film normal. For small damping, B_M = ff²/b − b and α = 2ww/(b + ff²/b), with ff = 2πf₀/γ and ww = 2πw/γ.

The spin-torque efficiency is η = 2b_D/ii, in units where e/ħ times the free layer's magnetic moment is 1. Here b_D = 8π ww ss/(ii rr) is the damping-like torque amplitude as a field, now with ww = w/γ. The symmetric part of the line has the peak voltage −ss, and rr is the derivative of the resistance with respect to the angle between the magnetisations, at π/2.
-/

open Real

namespace SensitivitiesOfTheParametersInferredFrom

/-- At fixed in-plane field b, the derivative of the inferred field B_M with respect to the logarithm of the resonance frequency is 2ff²/b. -/
theorem deriv_normal_field_wrt_log_resonance_frequency (b ff : ℝ) (hb : 0 < b) (hff : 0 < ff) :
    ff * deriv (fun ff ↦ ff ^ 2 / b - b) ff = 2 * ff ^ 2 / b := by
  have hder : HasDerivAt (fun ff ↦ ff ^ 2 / b - b) _ ff :=
    (((hasDerivAt_id' _).fun_pow 2).div_const b).sub_const b
  rw [hder.deriv]
  ring

/-- At fixed in-plane field b and fixed linewidth, the derivative of ln α with respect to the logarithm of the resonance frequency is −2q/(b + q), where q = ff²/b. -/
theorem deriv_log_damping_wrt_log_resonance_frequency (b ff ww : ℝ) (hb : 0 < b) (hff : 0 < ff) (hww : 0 < ww) :
    ff * deriv (fun ff ↦ log (2 * ww / (b + ff ^ 2 / b))) ff = (-2) * (ff ^ 2 / b) / (b + ff ^ 2 / b) := by
  have hder : HasDerivAt (fun ff ↦ log (2 * ww / (b + ff ^ 2 / b))) _ ff :=
    ((hasDerivAt_const _ (2 * ww)).fun_div ((((hasDerivAt_id' _).fun_pow 2).div_const b).const_add b) (by positivity)).log (by positivity)
  rw [hder.deriv]
  field_simp
  ring

/-- With the linewidth, ss and rr held fixed, the derivative of ln η with respect to the logarithm of the current amplitude is −2. -/
theorem deriv_log_efficiency_wrt_log_current (ww ss ii rr : ℝ) (hww : 0 < ww) (hss : 0 < ss) (hii : 0 < ii) (hrr : 0 < rr) :
    ii * deriv (fun ii ↦ log (2 * (8 * π * ww * ss / (ii * rr)) / ii)) ii = -2 := by
  have hder : HasDerivAt (fun ii ↦ log (2 * (8 * π * ww * ss / (ii * rr)) / ii)) _ ii :=
    ((((hasDerivAt_const _ (8 * π * ww * ss)).fun_div ((hasDerivAt_id' _).mul_const rr) (by positivity)).const_mul 2).fun_div (hasDerivAt_id' _) (by positivity)).log (by positivity)
  rw [hder.deriv]
  field_simp
  ring

end SensitivitiesOfTheParametersInferredFrom
